import Mathlib

/-!
# Boundary values of the Laplace-transformed voltage on a gate line

A uniform gate line has length L, constant total resistance R and capacitance C, and no inductance or leakage. It starts at zero voltage. From time t = 0 one end is held at V₀, while the far end is open. In the theorems, x is the distance from the driven end divided by L, so x = 0 is the driven end and x = 1 the far end. The scaled voltage u = V/V₀ obeys ∂u/∂θ = ∂²u/∂x², with scaled time θ = t/(RC). The symbol s > 0 is the Laplace variable conjugate to θ. The Laplace transform U of u must equal 1/s at x = 0 and have zero slope in x at x = 1. The theorems check these two boundary conditions for U(x, s) = cosh(√s (1 − x)) / (s cosh √s).
-/

open Real

namespace BoundaryValuesOfTheLaplaceTransformed

/-- For s > 0, the transformed voltage U(x, s) at the driven end x = 0 equals 1/s. -/
theorem transformed_voltage_at_driven_end_eq_one_div_s (s : ℝ) (hs : 0 < s) :
    cosh (√s * (1 - 0)) / (s * cosh (√s)) = 1 / s := by
  field_simp
  ring

/-- For s > 0, the derivative of the transformed voltage U(x, s) with respect to the scaled position x is zero at the open end x = 1. -/
theorem transformed_voltage_has_zero_slope_at_open_end (s : ℝ) (hs : 0 < s) :
    deriv (fun x ↦ cosh (√s * (1 - x)) / (s * cosh (√s))) 1 = 0 := by
  have hder : HasDerivAt (fun x ↦ cosh (√s * (1 - x)) / (s * cosh (√s))) _ 1 :=
    (((hasDerivAt_id' _).const_sub 1).const_mul (√s)).cosh.div_const (s * cosh (√s))
  rw [hder.deriv]
  norm_num

end BoundaryValuesOfTheLaplaceTransformed
